import Mathlib

/-!
# Surface and bulk plasmons in the response of a sharp jellium edge

Jellium fills z<0, with vacuum beyond a sharp edge. The electrons respond as a cold fluid, without pressure or damping, at imaginary frequency iu, with the Coulomb interaction scaled by λ. The metal's dielectric function ε = 1+λωₚ²/u², with ωₚ the bulk plasma frequency, is called ep, or ex when written through x = u/(√λ·ωₚ).

An external potential energy V = exp(ik_z·z), its lateral plane-wave factor omitted, has parallel wavevector of magnitude q. The total potential energy is U = V/ε + Ain·exp(qz) inside and U = V + Bout·exp(−qz) outside. The amplitudes Ain = (ε−1)/(ε(ε+1)) and Bout = −(ε−1)/(ε+1) are taken as given. The surface density response per area, times the scaled interaction, is (q/k²)(Ain+Bout) = −(q/k²)(ε−1)²/(ε(ε+1)), where k² = q²+k_z² and a term odd in k_z is dropped.
-/

open Real

namespace SurfaceAndBulkPlasmonsInThe

/-- For ε > 0, the given amplitudes satisfy 1/ε + Ain = 1 + Bout, the condition that the total potential energy U is continuous at z = 0. -/
theorem amplitudes_satisfy_potential_continuity (ep Ain Bout : ℝ) (hep : 0 < ep) (eAin : Ain = (ep - 1) / (ep * (ep + 1)))
    (eBout : Bout = (-(ep - 1)) / (ep + 1)) :
    1 / ep + Ain = 1 + Bout := by
  subst eBout eAin
  field_simp
  ring

/-- For ε > 0 and q > 0, the given amplitudes satisfy ε·q·Ain = −q·Bout. This is the condition that ε·dU/dz − dV/dz, with ε replaced by 1 in the vacuum, is continuous at z = 0. -/
theorem amplitudes_satisfy_flux_continuity (ep q Ain Bout : ℝ) (hep : 0 < ep) (hq : 0 < q) (eAin : Ain = (ep - 1) / (ep * (ep + 1)))
    (eBout : Bout = (-(ep - 1)) / (ep + 1)) :
    ep * q * Ain = (-q) * Bout := by
  subst eBout eAin
  field_simp

/-- For ε > 0, the sum Ain + Bout equals twice the difference between the surface plasmon term 2/(ε+1) − 1 and one half of the bulk plasmon term 1/ε − 1. -/
theorem amplitude_sum_splits_into_surface_minus_half_bulk_plasmon (ep Ain Bout : ℝ) (hep : 0 < ep) (eAin : Ain = (ep - 1) / (ep * (ep + 1)))
    (eBout : Bout = (-(ep - 1)) / (ep + 1)) :
    Ain + Bout = 2 * (2 / (ep + 1) - 1 - (1 / ep - 1) / 2) := by
  subst eBout eAin
  field_simp
  ring

/-- For ε = 1 + 1/x² with reduced imaginary frequency x > 0, the factor (ε−1)²/(ε(ε+1)) of the surface response equals 1/((x²+1)(2x²+1)). -/
theorem surface_response_factor_in_reduced_frequency (x ex : ℝ) (hx : 0 < x) (eex : ex = 1 + 1 / x ^ 2) :
    (ex - 1) ^ 2 / (ex * (ex + 1)) = 1 / ((x ^ 2 + 1) * (2 * x ^ 2 + 1)) := by
  subst eex
  field_simp
  ring

end SurfaceAndBulkPlasmonsInThe
